import Mathlib

/-!
# Classical ionisation of a hydrogen-like atom in a static electric field: critical field, parabolic coordinates and linear Stark shift

A classical electron moves in the potential V = −Zc/r + Ff·z of a nuclear charge Zc and a uniform field Ff along z (atomic units), with zero angular momentum about that axis. The parabolic coordinates are xi = r+z and eta = r−z, so the distance from the axis is √(xi·eta). Their time derivatives are va, vb and their conjugate momenta pa, pb. Tkin is the kinetic energy, Ham the Hamiltonian, and Ca, Cb the separation constants for xi and eta. The principal quantum number is nn (an effective one for an unshifted level); kk is the difference n₁−n₂ of the parabolic quantum numbers.

Two results are taken as given. A level of energy E = −κ²/2 meets the saddle of V at the critical field E²/(4Zc). To first order in Ff, Bohr–Sommerfeld quantisation gives Zc/κ = nn + 3·Ff·nn⁴·kk/(2Zc³).
-/

open Real

namespace ClassicalIonisationOfAHydrogenLike

/-- For an unshifted level with binding energy Zc²/(2nn²), the critical field E²/(4Zc) equals Zc³/(16nn⁴). -/
theorem critical_field_of_unshifted_level (Zc nn : ℝ) (hZc : 0 < Zc) (hnn : 0 < nn) :
    (Zc ^ 2 / (2 * nn ^ 2)) ^ 2 / (4 * Zc) = Zc ^ 3 / (16 * nn ^ 4) := by
  field_simp
  ring

/-- Half the sum of the squared velocity away from the axis, obtained from √(xi·eta) by the chain rule, and the squared axial velocity ((va − vb)/2)² equals Tkin = (xi + eta)(va²/xi + vb²/eta)/8. -/
theorem kinetic_energy_in_parabolic_coordinates (va vb xi eta Tkin : ℝ) (hxi : 0 < xi) (heta : 0 < eta)
    (eTkin : Tkin = (xi + eta) * (va ^ 2 / xi + vb ^ 2 / eta) / 8) :
    ((deriv (fun xi ↦ √(xi * eta)) xi * va + deriv (fun eta ↦ √(xi * eta)) eta * vb) ^ 2 + ((va - vb) / 2) ^ 2) / 2 = Tkin := by
  subst eTkin
  have hder1 : HasDerivAt (fun xi ↦ √(xi * eta)) _ xi :=
    ((hasDerivAt_id' _).mul_const eta).sqrt (by positivity)
  have hder2 : HasDerivAt (fun eta ↦ √(xi * eta)) _ eta :=
    ((hasDerivAt_id' _).const_mul xi).sqrt (by positivity)
  rw [hder1.deriv, hder2.deriv]
  field_simp
  rw [Real.sq_sqrt (by positivity)]
  ring

/-- The derivative of the kinetic energy with respect to va, which is the momentum conjugate to xi, equals (xi + eta)·va/(4xi). -/
theorem momentum_conjugate_to_xi (va vb xi eta : ℝ) (hxi : 0 < xi) (heta : 0 < eta) :
    deriv (fun va ↦ (xi + eta) * (va ^ 2 / xi + vb ^ 2 / eta) / 8) va = (xi + eta) * va / (4 * xi) := by
  have hder : HasDerivAt (fun va ↦ (xi + eta) * (va ^ 2 / xi + vb ^ 2 / eta) / 8) _ va :=
    (((((hasDerivAt_id' _).fun_pow 2).div_const xi).add_const (vb ^ 2 / eta)).const_mul (xi + eta)).div_const 8
  rw [hder.deriv]
  ring

/-- With Ham the Hamiltonian in parabolic coordinates, the quantities Ca = xi·pa² − Ham·xi/2 + Ff·xi²/4 and Cb = eta·pb² − Ham·eta/2 − Ff·eta²/4 add up to the nuclear charge Zc. -/
theorem separation_constants_sum_to_nuclear_charge (pa pb Zc Ff xi eta Ham Ca Cb : ℝ) (hZc : 0 < Zc) (hFf : 0 < Ff) (hxi : 0 < xi)
    (heta : 0 < eta)
    (eHam : Ham = 2 * (xi * pa ^ 2 + eta * pb ^ 2 - Zc) / (xi + eta) + Ff * (xi - eta) / 2)
    (eCa : Ca = xi * pa ^ 2 - Ham * xi / 2 + Ff * xi ^ 2 / 4)
    (eCb : Cb = eta * pb ^ 2 - Ham * eta / 2 - Ff * eta ^ 2 / 4) :
    Ca + Cb = Zc := by
  subst eCb eCa eHam
  field_simp
  ring

/-- The energy −Zc²/(2(nn + 3·Ff·nn⁴·kk/(2Zc³))²) has derivative 3·nn·kk/(2Zc) with respect to the field Ff at Ff = 0. -/
theorem linear_stark_coefficient (kk Zc nn : ℝ) (hZc : 0 < Zc) (hnn : 0 < nn)
    (hne : 2 * (nn + 3 * 0 * nn ^ 4 * kk / (2 * Zc ^ 3)) ^ 2 ≠ 0) :
    deriv (fun Ff ↦ (-Zc ^ 2) / (2 * (nn + 3 * Ff * nn ^ 4 * kk / (2 * Zc ^ 3)) ^ 2)) 0 = 3 * nn * kk / (2 * Zc) := by
  have hder : HasDerivAt (fun Ff ↦ (-Zc ^ 2) / (2 * (nn + 3 * Ff * nn ^ 4 * kk / (2 * Zc ^ 3)) ^ 2)) _ 0 :=
    (hasDerivAt_const _ (-Zc ^ 2)).fun_div ((((((((hasDerivAt_id' _).const_mul 3).mul_const (nn ^ 4)).mul_const kk).div_const (2 * Zc ^ 3)).const_add nn).fun_pow 2).const_mul 2) (by positivity)
  rw [hder.deriv]
  grind

end ClassicalIonisationOfAHydrogenLike
